import Mathlib

/-!
# Wall lag in the emptying of a long tube with an adsorbing wall

A tube of diameter ds and length Ls, closed at x=0 and ideally pumped at x=Ls, empties by Knudsen diffusion with coefficient ds·vs/3. The gas has number density ns and mean speed vs; the wall receives the flux ns·vs/4. Molecules stick with probability ss ≪ 1 and stay a mean time ts, forming a dilute, immobile, isothermal layer of sg molecules per area. Ks or Kx is the equilibrium ratio ss·vs·ts/ds of adsorbed to gaseous molecules; fx is the equilibrium adsorbed fraction. Mode number mm has decay time tm without adsorption and th with it. The slowest time is t0x without adsorption and (1+Kx)·t0x with the wall in local equilibrium. Nx is the mean number of adsorptions during a flight time t0x. rate2 is the time derivative of sg when ns·vs/4 is instead the flux leaving the wall.
-/

open Real

namespace WallLagInTheEmptyingOf

/-- The wall's gain by sticking minus its loss by desorption, multiplied by 4·ts/ds, equals the equilibrium load (ss·vs·ts/ds)·ns minus the actual load 4·sg/ds. Both loads count adsorbed molecules per unit volume of tube. -/
theorem scaled_wall_balance (ds vs ts ns sg ss : ℝ) (hds : 0 < ds) (hvs : 0 < vs) (hts : 0 < ts) (hns : 0 < ns)
    (hsg : 0 < sg) (hss : 0 < ss) :
    4 * ts / ds * (ss * ns * vs / 4 - sg / ts) = ss * vs * ts / ds * ns - 4 * sg / ds := by
  field_simp

/-- The mode profile cos((2·mm+1)·π·x/(2·Ls)) has zero derivative with respect to x at the closed end x = 0. The equation is written with 1 added to both sides. -/
theorem cosine_mode_has_zero_slope_at_closed_end (Ls mm : ℝ) (hLs : 0 < Ls) :
    1 + deriv (fun x ↦ cos ((2 * mm + 1) * π * x / (2 * Ls))) 0 = 1 := by
  have hder : HasDerivAt (fun x ↦ cos ((2 * mm + 1) * π * x / (2 * Ls))) _ 0 :=
    (((hasDerivAt_id' _).const_mul ((2 * mm + 1) * π)).div_const (2 * Ls)).cos
  rw [hder.deriv]
  norm_num

/-- For th ≠ ts, the difference of the two sides of the dispersion relation 1/tm = 1/th + Ks/(th − ts), multiplied by tm·th·(th − ts), equals the quadratic (th − tm)(th − ts) − Ks·tm·th. -/
theorem dispersion_relation_with_denominators_cleared (ts Ks tm th : ℝ) (hts : 0 < ts) (hKs : 0 < Ks) (htm : 0 < tm) (hth : 0 < th)
    (hne : th - ts ≠ 0) :
    (1 / tm - 1 / th - Ks / (th - ts)) * tm * th * (th - ts) = (th - tm) * (th - ts) - Ks * tm * th := by
  field_simp

/-- The quadratic for the decay time th of a mode expands to th² − ((1 + Ks)·tm + ts)·th + tm·ts. -/
theorem decay_time_quadratic_expanded (ts Ks tm th : ℝ) (hts : 0 < ts) (hKs : 0 < Ks) (htm : 0 < tm) (hth : 0 < th) :
    (th - tm) * (th - ts) - Ks * tm * th = th ^ 2 - ((1 + Ks) * tm + ts) * th + tm * ts := by
  ring

/-- In equilibrium, the fraction 1 − fx of molecules in the gas divided by the fraction fx on the wall equals 1/Kx. -/
theorem gas_to_adsorbed_fraction_ratio (ds vs ts ss Kx fx : ℝ) (hds : 0 < ds) (hvs : 0 < vs) (hts : 0 < ts) (hss : 0 < ss)
    (eKx : Kx = ss * vs * ts / ds) (efx : fx = Kx / (1 + Kx)) :
    (1 - fx) / fx = 1 / Kx := by
  subst efx eKx
  field_simp
  ring

/-- The adsorption rate ss·vs/ds of a gas molecule times the flight time t0x equals Nx = 12·ss·Ls²/(π²·ds²). -/
theorem adsorption_number_in_flight_time (Ls ds vs ss Nx t0x : ℝ) (hLs : 0 < Ls) (hds : 0 < ds) (hvs : 0 < vs) (hss : 0 < ss)
    (eNx : Nx = 12 * ss * Ls ^ 2 / (π ^ 2 * ds ^ 2))
    (et0x : t0x = 12 * Ls ^ 2 / (π ^ 2 * ds * vs)) :
    ss * vs * t0x / ds = Nx := by
  subst et0x eNx
  field_simp

/-- The slowest time under local equilibrium, (1 + Kx)·t0x, equals the flight time t0x plus Nx stays on the wall of duration ts each. -/
theorem local_equilibrium_time_eq_flight_time_plus_stays (Ls ds vs ts ss Kx Nx t0x : ℝ) (hLs : 0 < Ls) (hds : 0 < ds) (hvs : 0 < vs)
    (hts : 0 < ts) (hss : 0 < ss) (eKx : Kx = ss * vs * ts / ds)
    (eNx : Nx = 12 * ss * Ls ^ 2 / (π ^ 2 * ds ^ 2))
    (et0x : t0x = 12 * Ls ^ 2 / (π ^ 2 * ds * vs)) :
    (1 + Kx) * t0x = t0x + Nx * ts := by
  subst et0x eNx eKx
  field_simp

/-- The residence time ts divided by the slowest time under local equilibrium equals fx/Nx. -/
theorem residence_time_over_local_equilibrium_time (Ls ds vs ts ss Kx Nx fx t0x : ℝ) (hLs : 0 < Ls) (hds : 0 < ds) (hvs : 0 < vs)
    (hts : 0 < ts) (hss : 0 < ss) (eKx : Kx = ss * vs * ts / ds)
    (eNx : Nx = 12 * ss * Ls ^ 2 / (π ^ 2 * ds ^ 2)) (efx : fx = Kx / (1 + Kx))
    (et0x : t0x = 12 * Ls ^ 2 / (π ^ 2 * ds * vs)) :
    ts / ((1 + Kx) * t0x) = fx / Nx := by
  subst et0x efx eNx eKx
  field_simp

/-- The term fx·ts, the first correction for wall lag, divided by the slowest time under local equilibrium equals fx²·π²·ds²/(12·ss·Ls²). -/
theorem relative_size_of_first_correction (Ls ds vs ts ss Kx fx t0x : ℝ) (hLs : 0 < Ls) (hds : 0 < ds) (hvs : 0 < vs)
    (hts : 0 < ts) (hss : 0 < ss) (eKx : Kx = ss * vs * ts / ds) (efx : fx = Kx / (1 + Kx))
    (et0x : t0x = 12 * Ls ^ 2 / (π ^ 2 * ds * vs)) :
    fx * ts / ((1 + Kx) * t0x) = fx ^ 2 * π ^ 2 * ds ^ 2 / (12 * ss * Ls ^ 2) := by
  subst et0x efx eKx
  field_simp

/-- For ss ≠ 1, let rate2 be given by the wall balance with ss replaced by ss/(1 − ss) and ts by (1 − ss)·ts. Then rate2 satisfies the balance in which a fraction ss of the arriving flux ns·vs/4 + rate2 sticks and the flux sg/ts desorbs. -/
theorem rescaled_rate_satisfies_leaving_flux_balance (vs ts ns sg ss rate2 : ℝ) (hvs : 0 < vs) (hts : 0 < ts) (hns : 0 < ns) (hsg : 0 < sg)
    (hss : 0 < ss) (hne : 1 - ss ≠ 0) (hne1 : (1 - ss) * ts ≠ 0)
    (erate2 : rate2 = ss / (1 - ss) * ns * vs / 4 - sg / ((1 - ss) * ts)) :
    rate2 = ss * (ns * vs / 4 + rate2) - sg / ts := by
  subst erate2
  field_simp
  ring

end WallLagInTheEmptyingOf
